import Mathlib

/-!
# Compton scattering along the incident polarisation: algebra of the Klein–Nishina factor

A photon travelling along z and linearly polarised along x scatters off a free, unpolarised electron at rest. At tree level, the Klein–Nishina cross section summed over the final polarisation is dσ/dΩ = (rₑ²/2) η² (η + 1/η − 2 sin²θ cos²φ). Here rₑ is the classical electron radius, θ is the polar angle from z, φ is the azimuth from x, and η = ω′/ω is the ratio of scattered to incident photon energy. This formula is taken as given. For scattering along the incident polarisation (θ = π/2, φ = 0), the bracket becomes η + 1/η − 2. The theorems are algebraic identities for this case. In them, et stands for η and is assumed only to be a positive real number.
-/

open Real

namespace ComptonScatteringAlongTheIncidentPolarisation

/-- For a positive photon energy ratio η, the Klein–Nishina bracket for scattering along the incident polarisation, η + 1/η − 2, equals (1 − η)²/η. -/
theorem bracket_along_polarisation_eq_square_div_energy_ratio (et : ℝ) (het : 0 < et) :
    et + 1 / et - 2 = (1 - et) ^ 2 / et := by
  field_simp
  ring

/-- For a positive photon energy ratio η, the factor η²(η + 1/η − 2), which multiplies rₑ²/2 in the cross section along the incident polarisation, equals η(1 − η)². -/
theorem cross_section_factor_along_polarisation_factorises (et : ℝ) (het : 0 < et) :
    et ^ 2 * (et + 1 / et - 2) = et * (1 - et) ^ 2 := by
  field_simp
  ring

end ComptonScatteringAlongTheIncidentPolarisation
